import Mathlib

/-!
# Dopant oxide in a glass film under oxide vapour, hydroxide vapour and steam

A dopant M dissolves in a glass as dilute, independent MO_z units that obey Henry's law. The glass is in equilibrium with an ideal gas of oxide vapour (q atoms M per molecule), hydroxide vapour (one atom M and k atoms H per molecule) and steam. The symbols go, gh and gw are the standard chemical potentials of oxide vapour, hydroxide vapour and steam, each divided by RT; gM is the Henry's-law reference potential of the dissolved unit, also divided by RT.

For boron, the vapours are B₂O₃ (q = 2) and HBO₂ (k = 1), which together carry all the boron in the gas, and y is the share of these boron atoms carried by HBO₂. The steam exponent is ∂ln x/∂ln p_w at fixed temperature and fixed total gaseous boron, where x is the atomic ratio B/(B+Si) in a silica film and p_w the steam pressure.
-/

open Real

namespace DopantOxideInAGlassFilm

/-- The equilibrium constant for dissolving one atom M from the oxide vapour is the product of two others: the constant for dissolving it from the hydroxide vapour, and the constant of the gas reaction that turns oxide vapour and steam into one molecule of hydroxide vapour. -/
theorem oxide_constant_eq_hydroxide_constant_mul_gas_constant (q k gM gh gw go : ℝ) (hq : 0 < q) (hk : 0 < k) :
    exp (go / q - gM) = exp (gh - gM - k * gw / 2) * exp (go / q + k * gw / 2 - gh) := by
  simp only [Real.exp_add, Real.exp_sub, Real.exp_neg]
  field_simp

/-- The steam exponent at fixed total gaseous boron, −y/(2(2 − y)), equals −1/2 plus the B₂O₃ share 1 − y divided by 2 − y. -/
theorem boron_steam_exponent_eq_neg_half_add_oxide_term (y : ℝ) (hy : 0 < y) (hne : 2 * (2 - y) ≠ 0) (hne1 : 2 - y ≠ 0) :
    (-y) / (2 * (2 - y)) = (-1) / 2 + (1 - y) / (2 - y) := by
  field_simp
  ring

end DopantOxideInAGlassFilm
